import Mathlib

/-!
# Barrier and electron current at a silicon grain boundary

A flat grain boundary in n-type silicon holds trapped electrons, which repel the mobile electrons in the grains. The barrier is the negative of the electrostatic potential, in volts, and is zero in the grain interior. x is the distance from the boundary core into one grain, p the barrier at the core, and ell the width of the depleted layer on that side. In the depletion approximation the barrier is p·(1 − x/ell)² within this layer. th is the thermal voltage kT/e, v is the local value of the barrier, and rho is the charge density of the uniform, fully ionised donors divided by the permittivity. The electrons are non-degenerate: their density is the donor density times exp(−barrier/th), and their mobility and diffusion coefficient obey Einstein's relation.
-/

open Real

namespace BarrierAndElectronCurrentAtA

/-- The parabolic barrier of the depletion approximation has zero slope at the edge of the depleted layer, x = ell. -/
theorem depletion_barrier_slope_zero_at_layer_edge (p ell : ℝ) (hp : 0 < p) (hell : 0 < ell) :
    deriv (fun x ↦ p * (1 - x / ell) ^ 2) ell = 0 := by
  have hder : HasDerivAt (fun x ↦ p * (1 - x / ell) ^ 2) _ ell :=
    ((((hasDerivAt_id' _).div_const ell).const_sub 1).fun_pow 2).const_mul p
  rw [hder.deriv]
  field_simp
  ring

/-- The expression for half the squared field as a function of the barrier v has a derivative with respect to v equal to the right-hand side of Poisson's equation for donors and Boltzmann-distributed electrons. -/
theorem deriv_half_squared_field_eq_poisson_rhs (v rho th : ℝ) (hv : 0 < v) (hrho : 0 < rho) (hth : 0 < th) :
    deriv (fun v ↦ rho * (v - th * (1 - exp ((-v) / th)))) v = rho * (1 - exp ((-v) / th)) := by
  have hder : HasDerivAt (fun v ↦ rho * (v - th * (1 - exp ((-v) / th)))) _ v :=
    ((hasDerivAt_id' _).fun_sub ((((hasDerivAt_id' _).fun_neg.div_const th).exp.const_sub 1).const_mul th)).const_mul rho
  rw [hder.deriv]
  field_simp

/-- For Boltzmann-distributed electrons in the parabolic barrier, the drift and diffusion terms of the current density add up to zero. Both terms are divided by the elementary charge, the mobility and the donor density. -/
theorem drift_and_diffusion_cancel_for_boltzmann_electrons (x p ell th : ℝ) (hx : 0 < x) (hp : 0 < p) (hell : 0 < ell) (hth : 0 < th) :
    exp ((-p) * (1 - x / ell) ^ 2 / th) * deriv (fun x ↦ p * (1 - x / ell) ^ 2) x + th * deriv (fun x ↦ exp ((-p) * (1 - x / ell) ^ 2 / th)) x = 0 := by
  have hder1 : HasDerivAt (fun x ↦ p * (1 - x / ell) ^ 2) _ x :=
    ((((hasDerivAt_id' _).div_const ell).const_sub 1).fun_pow 2).const_mul p
  have hder2 : HasDerivAt (fun x ↦ exp ((-p) * (1 - x / ell) ^ 2 / th)) _ x :=
    ((((((hasDerivAt_id' _).div_const ell).const_sub 1).fun_pow 2).const_mul (-p)).div_const th).exp
  rw [hder1.deriv, hder2.deriv]
  field_simp
  ring

end BarrierAndElectronCurrentAtA
